import Mathlib

/-!
# Strain coupling of surface domains and Poisson's ratio of the substrate

A stepped (001) surface of a diamond-structure crystal carries alternating domains A and B of widths (1 + p)·l and (1 − p)·l, where l is the mean width and p > 0 means that A is wider. The x axis runs across the steps, y along them. The surface stress along x is t1 in A and t1 + fs in B; along y the two values are exchanged. A load produces the uniform surface strains exx and eyy. Surface energy is taken to first order in strain, per period 2l and per unit length of step. The substrate is linear and elastically isotropic, with shear modulus mu, first Lamé parameter lam and bulk modulus K = lam + 2·mu/3.
-/

open Real

namespace StrainCouplingOfSurfaceDomainsAnd

/-- The first-order strain energy of the two domains equals a term in exx + eyy that does not contain p, minus the coupling term fs·l·(exx − eyy)·p. -/
theorem surface_strain_energy_eq_biaxial_part_sub_domain_coupling (fs l t1 p exx eyy : ℝ) (hfs : 0 < fs) (hl : 0 < l) (ht1 : 0 < t1) (hp : 0 < p) :
    l * ((1 + p) * (t1 * exx + (t1 + fs) * eyy) + (1 - p) * ((t1 + fs) * exx + t1 * eyy)) = l * (2 * t1 + fs) * (exx + eyy) - fs * l * (exx - eyy) * p := by
  ring

/-- For K = lam + 2·mu/3, the expression (3K − 2·mu)/(6K + 2·mu) for Poisson's ratio equals lam/(2·(lam + mu)). -/
theorem poisson_ratio_from_bulk_and_shear_moduli_eq_lame_form (mu lam : ℝ) (hmu : 0 < mu) (hlam : 0 < lam) :
    (3 * (lam + 2 * mu / 3) - 2 * mu) / (6 * (lam + 2 * mu / 3) + 2 * mu) = lam / (2 * (lam + mu)) := by
  field_simp
  ring

end StrainCouplingOfSurfaceDomainsAnd
